import Mathlib

/-!
# Valley-splitting resonance in a silicon quantum well: length scaling and half-maximum periods

A hard-walled silicon quantum well of width w, with valleys at wave vectors ±k, carries a weak potential of amplitude a that oscillates along the growth axis with period λ. The premises are first-order coupling of two orthogonal valley states sharing the lowest envelope, no electric field, no valley coupling by the walls, and neglect of the nonresonant term. The valley splitting is then a·|f(y)|, with f(y) = sin y / (y(1 − y²/π²)) and y = (π/λ − k)·w. It peaks at the resonant period λ₀ = π/k and is halved where 1/λ = 1/λ₀ ± 1/w. This line shape and these half-maximum positions are taken as given.

In the first theorem, x is the period λ, t is a positive scale factor, and ms is a·f(y), the model splitting on the central lobe. In the second, x is the resonant period λ₀.
-/

open Real

namespace ValleySplittingResonanceInASilicon

/-- Multiplying the period x and the well width w by t and dividing the valley wave vector k by t, at fixed amplitude a, leaves the value ms = a·f(y) unchanged, provided the denominator of f is nonzero. -/
theorem line_shape_invariant_under_length_scaling (a k w x t ms : ℝ) (ha : 0 < a) (hk : 0 < k) (hw : 0 < w) (hx : 0 < x) (ht : 0 < t)
    (hne : (π / x - k) * w * (1 - ((π / x - k) * w) ^ 2 / π ^ 2) ≠ 0)
    (hne1 : (π / (x * t) - k / t) * w * t * (1 - ((π / (x * t) - k / t) * w * t) ^ 2 / π ^ 2) ≠ 0)
    (ems : ms = a * (sin ((π / x - k) * w) / ((π / x - k) * w * (1 - ((π / x - k) * w) ^ 2 / π ^ 2)))) :
    a * (sin ((π / (x * t) - k / t) * w * t) / ((π / (x * t) - k / t) * w * t * (1 - ((π / (x * t) - k / t) * w * t) ^ 2 / π ^ 2))) = ms := by
  subst ems
  field_simp

/-- For a well width w different from the resonant period x, the midpoint of the half-maximum periods 1/(1/x + 1/w) and 1/(1/x − 1/w), minus x, equals x³/(w² − x²). -/
theorem half_maximum_midpoint_offset_from_resonant_period (w x : ℝ) (hw : 0 < w) (hx : 0 < x) (hne : 1 / x - 1 / w ≠ 0) (hne1 : w ^ 2 - x ^ 2 ≠ 0) :
    (1 / (1 / x + 1 / w) + 1 / (1 / x - 1 / w)) / 2 - x = x ^ 3 / (w ^ 2 - x ^ 2) := by
  grind

end ValleySplittingResonanceInASilicon
